import Mathlib

/-!
# Overlaps of Slater 2s and 2p orbitals on neighbouring atoms in graphene

Neighbouring atoms A and B of graphene, a distance R apart, carry normalized Slater 2s and 2p orbitals with common exponent ζ, and p = ζR. With r_A, r_B the distances from the nuclei, xi = (r_A+r_B)/R and eta = (r_A−r_B)/R are prolate spheroidal coordinates. Ss, Ssg and Spi are the 2s, 2pσ (positive lobes facing) and 2pπ (parallel orbitals) overlaps. AA0, AA2 and AA4 are the integrals of xiⁿ·exp(−p·xi) over xi from 1 to ∞, for n = 0, 2, 4. The sensitivity of the π overlap to stretching is bet = −d(ln Spi)/d(ln p). m2 is the mean of eta² weighted by the π overlap integrand (xi²−1)(1−eta²)(xi²−eta²)·exp(−p·xi). Closed forms for these quantities (Mulliken's formulas for the overlaps) enter as hypotheses; integrations and differentiations are taken as given.
-/

open Real

namespace OverlapsOfSlaterSAndP

/-- In units of R/2, the squared distance from the bond axis, (xi²−1)(1−eta²), and the squared axial distance from A, (1+xi·eta)², add up to the squared distance from A, (xi+eta)². -/
theorem spheroidal_distance_from_atom_a (xi eta : ℝ) (hxi : 0 < xi) :
    (xi ^ 2 - 1) * (1 - eta ^ 2) + (1 + xi * eta) ^ 2 = (xi + eta) ^ 2 := by
  ring

/-- In units of R/2, the squared distance from the bond axis and the squared axial distance from B, (1−xi·eta)², add up to the squared distance from B, (xi−eta)². -/
theorem spheroidal_distance_from_atom_b (xi eta : ℝ) (hxi : 0 < xi) :
    (xi ^ 2 - 1) * (1 - eta ^ 2) + (1 - xi * eta) ^ 2 = (xi - eta) ^ 2 := by
  ring

/-- For p > 0, the 2s overlap written in auxiliary integrals, (p⁵/360)(15·AA4 − 10·AA2 + 3·AA0), equals Mulliken's formula for Ss. -/
theorem s_overlap_combination_eq_mulliken_formula (p AA0 AA2 AA4 Ss : ℝ) (hp : 0 < p) (eAA0 : AA0 = exp (-p) / p)
    (eAA2 : AA2 = 2 * exp (-p) / p ^ 3 * (1 + p + p ^ 2 / 2))
    (eAA4 : AA4 = 24 * exp (-p) / p ^ 5 * (1 + p + p ^ 2 / 2 + p ^ 3 / 6 + p ^ 4 / 24))
    (eSs : Ss = exp (-p) * (1 + p + 4 * p ^ 2 / 9 + p ^ 3 / 9 + p ^ 4 / 45)) :
    p ^ 5 / 360 * (15 * AA4 - 10 * AA2 + 3 * AA0) = Ss := by
  subst eSs eAA4 eAA2 eAA0
  field_simp
  ring

/-- For p > 0, the 2pσ overlap written in auxiliary integrals, (p⁵/120)(−5·AA4 + 18·AA2 − 5·AA0), equals Mulliken's formula for Ssg. -/
theorem sigma_overlap_combination_eq_mulliken_formula (p AA0 AA2 AA4 Ssg : ℝ) (hp : 0 < p) (eAA0 : AA0 = exp (-p) / p)
    (eAA2 : AA2 = 2 * exp (-p) / p ^ 3 * (1 + p + p ^ 2 / 2))
    (eAA4 : AA4 = 24 * exp (-p) / p ^ 5 * (1 + p + p ^ 2 / 2 + p ^ 3 / 6 + p ^ 4 / 24))
    (eSsg : Ssg = exp (-p) * ((-1) - p - p ^ 2 / 5 + 2 * p ^ 3 / 15 + p ^ 4 / 15)) :
    p ^ 5 / 120 * ((-5) * AA4 + 18 * AA2 - 5 * AA0) = Ssg := by
  subst eSsg eAA4 eAA2 eAA0
  field_simp
  ring

/-- For p > 0, the 2pπ overlap written in auxiliary integrals, (p⁵/120)(5·AA4 − 6·AA2 + AA0), equals Mulliken's formula for Spi. -/
theorem pi_overlap_combination_eq_mulliken_formula (p AA0 AA2 AA4 Spi : ℝ) (hp : 0 < p) (eAA0 : AA0 = exp (-p) / p)
    (eAA2 : AA2 = 2 * exp (-p) / p ^ 3 * (1 + p + p ^ 2 / 2))
    (eAA4 : AA4 = 24 * exp (-p) / p ^ 5 * (1 + p + p ^ 2 / 2 + p ^ 3 / 6 + p ^ 4 / 24))
    (eSpi : Spi = exp (-p) * (1 + p + 2 * p ^ 2 / 5 + p ^ 3 / 15)) :
    p ^ 5 / 120 * (5 * AA4 - 6 * AA2 + AA0) = Spi := by
  subst eSpi eAA4 eAA2 eAA0
  field_simp
  ring

/-- For p > 0, p minus the mean power of the polynomial in Spi, each power weighted by the size of its term, equals the closed form bet = p²(3+3p+p²)/(15+15p+6p²+p³). -/
theorem pi_sensitivity_eq_p_sub_mean_power (p bet : ℝ) (hp : 0 < p)
    (ebet : bet = p ^ 2 * (3 + 3 * p + p ^ 2) / (15 + 15 * p + 6 * p ^ 2 + p ^ 3)) :
    p - (p + 4 * p ^ 2 / 5 + 3 * p ^ 3 / 15) / (1 + p + 2 * p ^ 2 / 5 + p ^ 3 / 15) = bet := by
  subst ebet
  field_simp
  ring

/-- For p > 0, the 2pσ overlap equals (bet − 1) times the 2pπ overlap. -/
theorem sigma_overlap_eq_sensitivity_sub_one_mul_pi_overlap (p Spi Ssg bet : ℝ) (hp : 0 < p)
    (eSpi : Spi = exp (-p) * (1 + p + 2 * p ^ 2 / 5 + p ^ 3 / 15))
    (eSsg : Ssg = exp (-p) * ((-1) - p - p ^ 2 / 5 + 2 * p ^ 3 / 15 + p ^ 4 / 15))
    (ebet : bet = p ^ 2 * (3 + 3 * p + p ^ 2) / (15 + 15 * p + 6 * p ^ 2 + p ^ 3)) :
    (bet - 1) * Spi = Ssg := by
  subst ebet eSsg eSpi
  field_simp
  ring

/-- For p > 0, the expression (p⁵/840)(7·AA4 − 10·AA2 + 3·AA0), which stands for the π overlap integral with an extra factor eta², equals Spi times the closed form m2 = (21+21p+8p²+p³)/(7(15+15p+6p²+p³)). -/
theorem eta_sq_moment_combination_eq_pi_overlap_mul_mean (p AA0 AA2 AA4 Spi m2 : ℝ) (hp : 0 < p) (eAA0 : AA0 = exp (-p) / p)
    (eAA2 : AA2 = 2 * exp (-p) / p ^ 3 * (1 + p + p ^ 2 / 2))
    (eAA4 : AA4 = 24 * exp (-p) / p ^ 5 * (1 + p + p ^ 2 / 2 + p ^ 3 / 6 + p ^ 4 / 24))
    (eSpi : Spi = exp (-p) * (1 + p + 2 * p ^ 2 / 5 + p ^ 3 / 15))
    (em2 : m2 = (21 + 21 * p + 8 * p ^ 2 + p ^ 3) / (7 * (15 + 15 * p + 6 * p ^ 2 + p ^ 3))) :
    p ^ 5 / 840 * (7 * AA4 - 10 * AA2 + 3 * AA0) = Spi * m2 := by
  subst em2 eSpi eAA4 eAA2 eAA0
  field_simp
  ring

/-- The polynomial factor of the π overlap integrand, (xi²−1)(1−eta²)(xi²−eta²), expands to xi⁴(1−eta²) + xi²(eta⁴−1) + eta² − eta⁴. -/
theorem pi_integrand_polynomial_in_powers_of_xi (xi eta : ℝ) (hxi : 0 < xi) :
    (xi ^ 2 - 1) * (1 - eta ^ 2) * (xi ^ 2 - eta ^ 2) = xi ^ 4 * (1 - eta ^ 2) + xi ^ 2 * (eta ^ 4 - 1) + eta ^ 2 - eta ^ 4 := by
  ring

/-- For p > 0, bet − 2 multiplied by the denominator of bet, 15+15p+6p²+p³, equals the quartic p⁴ + p³ − 9p² − 30p − 30. -/
theorem sensitivity_sub_two_mul_denominator_eq_quartic (p bet : ℝ) (hp : 0 < p)
    (ebet : bet = p ^ 2 * (3 + 3 * p + p ^ 2) / (15 + 15 * p + 6 * p ^ 2 + p ^ 3)) :
    (bet - 2) * (15 + 15 * p + 6 * p ^ 2 + p ^ 3) = p ^ 4 + p ^ 3 - 9 * p ^ 2 - 30 * p - 30 := by
  subst ebet
  field_simp
  ring

end OverlapsOfSlaterSAndP
